import Mathlib

/-!
# Self-terminated platinum deposition with hydrogen blocking

Platinum is deposited from PtCl₄²⁻ for a time t at constant potential while adsorbed hydrogen blocks sites. The Ns sites per unit area react independently. A free platinum site gains an atom, remaining free, with rate constant b and is blocked with rate constant k; r = Ns·b.

On initially free platinum with irreversible blocking, fs is the free fraction, Gs the deposited atoms per area, and Qs the cathodic charge per area divided by the elementary charge (two electrons per Pt, one per H). If blocked sites reopen with rate constant kd, the free fraction is fds, and lams = k + kd.

On initially bare gold, assumed to bind no hydrogen, a site becomes free platinum by gaining an atom with rate constant a. Blocking is irreversible there, and us, f1s and ths are the bare-gold, free-platinum and blocked fractions.
-/

open Real

namespace SelfTerminatedPlatinumDepositionWithHydrogen

/-- The free fraction fs = exp(−kt) satisfies the balance d(fs)/dt = −b·fs + b·fs − k·fs, whose terms are sites covered by deposition, sites created by deposition and sites blocked by hydrogen. -/
theorem free_fraction_satisfies_site_balance (t k b fs : ℝ) (ht : 0 < t) (hk : 0 < k) (hb : 0 < b) (efs : fs = exp ((-k) * t)) :
    deriv (fun t ↦ exp ((-k) * t)) t = (-b) * fs + b * fs - k * fs := by
  subst efs
  have hder : HasDerivAt (fun t ↦ exp ((-k) * t)) _ t :=
    ((hasDerivAt_id' _).const_mul (-k)).exp
  rw [hder.deriv]
  ring

/-- With the deposit (Ns·b/k)(1 − exp(−kt)) and Qs = Ns(2b/k + 1)(1 − exp(−kt)), the share of the charge that goes into metal is 2b/(2b + k) for every pulse length t > 0. -/
theorem metal_share_of_charge_independent_of_pulse_length (t k b Ns Qs : ℝ) (ht : 0 < t) (hk : 0 < k) (hb : 0 < b) (hNs : 0 < Ns) (hne : Qs ≠ 0)
    (eQs : Qs = Ns * (2 * b / k + 1) * (1 - exp ((-k) * t))) :
    2 * (Ns * b / k * (1 - exp ((-k) * t))) / Qs = 2 * b / (2 * b + k) := by
  subst eQs
  grind

/-- With p = b/(b + k), the probability that the next event at a free site is a deposition, the ratio p/(1 − p) equals b/k. -/
theorem deposition_to_blocking_odds_eq_rate_ratio (k b : ℝ) (hk : 0 < k) (hb : 0 < b) (hne : 1 - b / (b + k) ≠ 0) :
    b / (b + k) / (1 - b / (b + k)) = b / k := by
  grind

/-- With reversible blocking, the free fraction fds = kd/lams + (k/lams)·exp(−lams·t) satisfies d(fds)/dt = −k·fds + kd(1 − fds). -/
theorem reversible_free_fraction_satisfies_site_balance (t k kd lams fds : ℝ) (ht : 0 < t) (hk : 0 < k) (hkd : 0 < kd) (elams : lams = k + kd)
    (efds : fds = kd / lams + k / lams * exp ((-lams) * t)) :
    deriv (fun t ↦ kd / (k + kd) + k / (k + kd) * exp ((-(k + kd)) * t)) t = (-k) * fds + kd * (1 - fds) := by
  subst efds elams
  have hder : HasDerivAt (fun t ↦ kd / (k + kd) + k / (k + kd) * exp ((-(k + kd)) * t)) _ t :=
    (((hasDerivAt_id' _).const_mul (-(k + kd))).exp.const_mul (k / (k + kd))).const_add (kd / (k + kd))
  rw [hder.deriv]
  field_simp
  ring

/-- The deposit per area with reversible blocking, r·kd·t/lams + (r·k/lams²)(1 − exp(−lams·t)), has the time derivative r·fds. -/
theorem reversible_deposit_rate_proportional_to_free_fraction (t k kd r lams fds : ℝ) (ht : 0 < t) (hk : 0 < k) (hkd : 0 < kd) (hr : 0 < r)
    (elams : lams = k + kd) (efds : fds = kd / lams + k / lams * exp ((-lams) * t)) :
    deriv (fun t ↦ r * kd * t / (k + kd) + r * k / (k + kd) ^ 2 * (1 - exp ((-(k + kd)) * t))) t = r * fds := by
  subst efds elams
  have hder : HasDerivAt (fun t ↦ r * kd * t / (k + kd) + r * k / (k + kd) ^ 2 * (1 - exp ((-(k + kd)) * t))) _ t :=
    (((hasDerivAt_id' _).const_mul (r * kd)).div_const (k + kd)).fun_add ((((hasDerivAt_id' _).const_mul (-(k + kd))).exp.const_sub 1).const_mul (r * k / (k + kd) ^ 2))
  rw [hder.deriv]
  field_simp

/-- The expression for the deposit with reversible blocking is zero at t = 0. -/
theorem reversible_deposit_vanishes_at_pulse_start (k kd r : ℝ) (hk : 0 < k) (hkd : 0 < kd) (hr : 0 < r) :
    r * kd * 0 / (k + kd) + r * k / (k + kd) ^ 2 * (1 - exp ((-(k + kd)) * 0)) = 0 := by
  norm_num

/-- For kd = 0, the expression for the deposit with reversible blocking equals the deposit with irreversible blocking, Gs = (r/k)(1 − exp(−kt)). -/
theorem reversible_deposit_reduces_to_irreversible_without_desorption (t k r Gs : ℝ) (ht : 0 < t) (hk : 0 < k) (hr : 0 < r) (hne : k + 0 ≠ 0)
    (hne1 : (k + 0) ^ 2 ≠ 0) (eGs : Gs = r / k * (1 - exp ((-k) * t))) :
    r * 0 * t / (k + 0) + r * k / (k + 0) ^ 2 * (1 - exp ((-(k + 0)) * t)) = Gs := by
  subst eGs
  field_simp
  ring

/-- At the time t = k/(kd·lams), the linear term r·kd·t/lams of the deposit with reversible blocking equals r·k/lams², the amplitude of its saturating term. -/
theorem linear_term_equals_saturating_amplitude_at_crossover (k kd r lams : ℝ) (hk : 0 < k) (hkd : 0 < kd) (hr : 0 < r) (elams : lams = k + kd) :
    r * kd * (k / (kd * lams)) / lams = r * k / lams ^ 2 := by
  subst elams
  field_simp

/-- On gold, for a ≠ k, the free platinum fraction f1s = a(exp(−at) − exp(−kt))/(k − a) satisfies d(f1s)/dt = a·us − k·f1s, where us = exp(−at). -/
theorem free_platinum_fraction_on_gold_satisfies_balance (t k a f1s us : ℝ) (ht : 0 < t) (hk : 0 < k) (ha : 0 < a) (hne : k - a ≠ 0)
    (ef1s : f1s = a * (exp ((-a) * t) - exp ((-k) * t)) / (k - a))
    (eus : us = exp ((-a) * t)) :
    deriv (fun t ↦ a * (exp ((-a) * t) - exp ((-k) * t)) / (k - a)) t = a * us - k * f1s := by
  subst eus ef1s
  have hder : HasDerivAt (fun t ↦ a * (exp ((-a) * t) - exp ((-k) * t)) / (k - a)) _ t :=
    ((((hasDerivAt_id' _).const_mul (-a)).exp.fun_sub ((hasDerivAt_id' _).const_mul (-k)).exp).const_mul a).div_const (k - a)
  rw [hder.deriv]
  field_simp
  ring

/-- For a ≠ k, the expressions for the bare-gold, free-platinum and blocked fractions add up to 1. -/
theorem site_fractions_on_gold_sum_to_one (t k a f1s ths us : ℝ) (ht : 0 < t) (hk : 0 < k) (ha : 0 < a) (hne : k - a ≠ 0)
    (ef1s : f1s = a * (exp ((-a) * t) - exp ((-k) * t)) / (k - a))
    (eths : ths = 1 - (k * exp ((-a) * t) - a * exp ((-k) * t)) / (k - a))
    (eus : us = exp ((-a) * t)) :
    us + f1s + ths = 1 := by
  subst eus eths ef1s
  field_simp
  ring

/-- On gold, for a ≠ k, the blocked fraction 1 − (k·exp(−at) − a·exp(−kt))/(k − a) has the time derivative k·f1s. -/
theorem blocked_fraction_on_gold_satisfies_balance (t k a f1s : ℝ) (ht : 0 < t) (hk : 0 < k) (ha : 0 < a) (hne : k - a ≠ 0)
    (ef1s : f1s = a * (exp ((-a) * t) - exp ((-k) * t)) / (k - a)) :
    deriv (fun t ↦ 1 - (k * exp ((-a) * t) - a * exp ((-k) * t)) / (k - a)) t = k * f1s := by
  subst ef1s
  have hder : HasDerivAt (fun t ↦ 1 - (k * exp ((-a) * t) - a * exp ((-k) * t)) / (k - a)) _ t :=
    (((((hasDerivAt_id' _).const_mul (-a)).exp.const_mul k).fun_sub (((hasDerivAt_id' _).const_mul (-k)).exp.const_mul a)).div_const (k - a)).const_sub 1
  rw [hder.deriv]
  ring

/-- For a ≠ k, the deposit per area in the first pulse on gold, Ns(1 − exp(−at)) plus Ns·b/k times the blocked fraction, has the time derivative Ns·a·us + Ns·b·f1s. This is the sum of the deposition rates on bare gold and on free platinum. -/
theorem first_pulse_deposit_rate_on_gold (t k b a Ns f1s us : ℝ) (ht : 0 < t) (hk : 0 < k) (hb : 0 < b) (ha : 0 < a)
    (hNs : 0 < Ns) (hne : k - a ≠ 0)
    (ef1s : f1s = a * (exp ((-a) * t) - exp ((-k) * t)) / (k - a))
    (eus : us = exp ((-a) * t)) :
    deriv (fun t ↦ Ns * (1 - exp ((-a) * t)) + Ns * b / k * (1 - (k * exp ((-a) * t) - a * exp ((-k) * t)) / (k - a))) t = Ns * a * us + Ns * b * f1s := by
  subst eus ef1s
  have hder : HasDerivAt (fun t ↦ Ns * (1 - exp ((-a) * t)) + Ns * b / k * (1 - (k * exp ((-a) * t) - a * exp ((-k) * t)) / (k - a))) _ t :=
    ((((hasDerivAt_id' _).const_mul (-a)).exp.const_sub 1).const_mul Ns).fun_add (((((((hasDerivAt_id' _).const_mul (-a)).exp.const_mul k).fun_sub (((hasDerivAt_id' _).const_mul (-k)).exp.const_mul a)).div_const (k - a)).const_sub 1).const_mul (Ns * b / k))
  rw [hder.deriv]
  field_simp
  ring

end SelfTerminatedPlatinumDepositionWithHydrogen
